import Mathlib

/-!
# Derivatives with respect to a nuclear position for force estimators in variational Monte Carlo

Force estimators in variational Monte Carlo use derivatives with respect to a nuclear coordinate, taken at fixed electron position and fixed parameters. Units are atomic, and nuclei are clamped point charges.

An electron is at the Cartesian position (x, y, q). The displaced nucleus B, of charge Zc, is at (D, 0, 0), and all derivatives are with respect to D. Their distance is rB, and cB = (x − D)/rB is the direction cosine along the x axis. The one-electron atom has the unnormalised ground state psiH = exp(−Zc·rB).

For H₂⁺, B is a proton, and proton A is at the origin, at distance rA from the electron. The orbitals orbA = exp(−z·rA) and orbB = exp(−z·rB) have the exponent z. The trial function is psiT = orbA + orbB, and u = orbB/psiT. The theorems take x, y, q, D, Zc and z positive.
-/

open Real

namespace DerivativesWithRespectToANuclear

/-- Minus the derivative of the Coulomb attraction energy −Zc/rB with respect to the nuclear coordinate D, which is the x component of the electron's force on the nucleus, equals Zc·(x − D)/rB³. -/
theorem electron_force_on_nucleus (x y q D Zc rB : ℝ) (hx : 0 < x) (hy : 0 < y) (hq : 0 < q) (hD : 0 < D) (hZc : 0 < Zc)
    (hne : √((x - D) ^ 2 + y ^ 2 + q ^ 2) ≠ 0) (hne1 : rB ^ 3 ≠ 0)
    (erB : rB = √((x - D) ^ 2 + y ^ 2 + q ^ 2)) :
    -deriv (fun D ↦ (-Zc) / √((x - D) ^ 2 + y ^ 2 + q ^ 2)) D = Zc * (x - D) / rB ^ 3 := by
  subst erB
  have hder : HasDerivAt (fun D ↦ (-Zc) / √((x - D) ^ 2 + y ^ 2 + q ^ 2)) _ D :=
    (hasDerivAt_const _ (-Zc)).fun_div ((((((hasDerivAt_id' _).const_sub x).fun_pow 2).add_const (y ^ 2)).add_const (q ^ 2)).sqrt (by positivity)) hne
  rw [hder.deriv]
  ring

/-- The logarithmic derivative of the hydrogen-like wave function psiH = exp(−Zc·rB) with respect to the nuclear coordinate D equals Zc·cB. -/
theorem hydrogenic_log_derivative_wrt_nuclear_position (x y q D Zc rB cB psiH : ℝ) (hx : 0 < x) (hy : 0 < y) (hq : 0 < q) (hD : 0 < D)
    (hZc : 0 < Zc) (hne : rB ≠ 0) (erB : rB = √((x - D) ^ 2 + y ^ 2 + q ^ 2))
    (ecB : cB = (x - D) / rB) (epsiH : psiH = exp ((-Zc) * rB)) :
    deriv (fun D ↦ exp ((-Zc) * √((x - D) ^ 2 + y ^ 2 + q ^ 2))) D / psiH = Zc * cB := by
  subst epsiH ecB erB
  have hder : HasDerivAt (fun D ↦ exp ((-Zc) * √((x - D) ^ 2 + y ^ 2 + q ^ 2))) _ D :=
    (((((((hasDerivAt_id' _).const_sub x).fun_pow 2).add_const (y ^ 2)).add_const (q ^ 2)).sqrt (by positivity)).const_mul (-Zc)).exp
  rw [hder.deriv]
  field_simp
  ring

/-- At fixed exponent z, the logarithmic derivative of the H₂⁺ trial function psiT = orbA + orbB with respect to the coordinate D of proton B equals z·u·cB. -/
theorem lcao_log_derivative_wrt_nuclear_position (x y q z D rB cB rA orbA orbB psiT u : ℝ) (hx : 0 < x) (hy : 0 < y) (hq : 0 < q)
    (hz : 0 < z) (hD : 0 < D) (hne : rB ≠ 0) (erB : rB = √((x - D) ^ 2 + y ^ 2 + q ^ 2))
    (ecB : cB = (x - D) / rB) (erA : rA = √(x ^ 2 + y ^ 2 + q ^ 2))
    (eorbA : orbA = exp ((-z) * rA)) (eorbB : orbB = exp ((-z) * rB))
    (epsiT : psiT = orbA + orbB) (eu : u = orbB / psiT) :
    deriv (fun D ↦ exp ((-z) * √(x ^ 2 + y ^ 2 + q ^ 2)) + exp ((-z) * √((x - D) ^ 2 + y ^ 2 + q ^ 2))) D / psiT = z * u * cB := by
  subst eu epsiT eorbB eorbA erA ecB erB
  have hder : HasDerivAt (fun D ↦ exp ((-z) * √(x ^ 2 + y ^ 2 + q ^ 2)) + exp ((-z) * √((x - D) ^ 2 + y ^ 2 + q ^ 2))) _ D :=
    (((((((hasDerivAt_id' _).const_sub x).fun_pow 2).add_const (y ^ 2)).add_const (q ^ 2)).sqrt (by positivity)).const_mul (-z)).exp.const_add (exp ((-z) * √(x ^ 2 + y ^ 2 + q ^ 2)))
  rw [hder.deriv]
  ring

end DerivativesWithRespectToANuclear
